import Mathlib

/-!
# Cut bound for single-layer escape from a square pad array

A square array has k × k circular pads of diameter d at pitch p. Traces of width w lead from the pads out of the array in one layer, with clearance at least s between different nets. The gap between adjacent pads has length p − d; q counts the traces passing one gap, and the capacity n bounds that count. The cut is the square through the centres of the 4(k − 1) outer pads and contains 4(k − 1) gaps. Each of the (k − 2)² interior pads must send its trace through one of these gaps to escape. Complete escape therefore requires that the excess Q(k) = (k − 2)² − 4n(k − 1) of interior pads over cut capacity is not positive. The theorems are algebraic steps of this count, with all symbols taken as positive reals.
-/

open Real

namespace CutBoundForSingleLayerEscape

/-- Measured from one pad's centre, the last allowed position of a trace centre in a gap, p − d/2 − s − w/2, lies p − d − 2s − w beyond the first allowed position, d/2 + s + w/2. -/
theorem span_available_to_trace_centres (p d w s : ℝ) (hp : 0 < p) (hd : 0 < d) (hw : 0 < w) (hs : 0 < s) :
    p - d / 2 - s - w / 2 - (d / 2 + s + w / 2) = p - d - 2 * s - w := by
  ring

/-- The span (q − 1)(w + s) needed by q trace centres minus the available span p − d − 2s − w equals the length of q widths and q + 1 clearances minus the gap length p − d. -/
theorem centre_span_excess_eq_gap_length_excess (p d w s q : ℝ) (hp : 0 < p) (hd : 0 < d) (hw : 0 < w) (hs : 0 < s) (hq : 0 < q) :
    (q - 1) * (w + s) - (p - d - 2 * s - w) = q * w + (q + 1) * s - (p - d) := by
  ring

/-- For the unrounded trace count q = (p − d − s)/(w + s), q widths and q + 1 clearances add up to exactly the gap length p − d. -/
theorem unrounded_capacity_fills_gap_exactly (p d w s : ℝ) (hp : 0 < p) (hd : 0 < d) (hw : 0 < w) (hs : 0 < s) :
    (p - d - s) / (w + s) * w + ((p - d - s) / (w + s) + 1) * s = p - d := by
  field_simp
  ring

/-- Removing the 4(k − 1) outer pads from all k² pads leaves (k − 2)², the number of interior pads. -/
theorem total_minus_outer_pads_eq_interior_pads (k : ℝ) (hk : 0 < k) :
    k ^ 2 - 4 * (k - 1) = (k - 2) ^ 2 := by
  ring

/-- The excess Q(k) of interior pads over cut capacity equals the quadratic k² − 4(n + 1)k + 4(n + 1). -/
theorem excess_expanded_in_array_size (k n : ℝ) (hk : 0 < k) (hn : 0 < n) :
    (k - 2) ^ 2 - 4 * n * (k - 1) = k ^ 2 - 4 * (n + 1) * k + 4 * (n + 1) := by
  ring

/-- The excess Q(k) equals (k − 2(n + 1))² − 4n(n + 1). -/
theorem excess_as_completed_square (k n : ℝ) (hk : 0 < k) (hn : 0 < n) :
    (k - 2) ^ 2 - 4 * n * (k - 1) = (k - 2 * (n + 1)) ^ 2 - 4 * n * (n + 1) := by
  ring

/-- For k = 4n + 2 the excess is −4n: the cut has 4n more places for traces than there are interior pads. -/
theorem excess_at_size_four_n_plus_two (n : ℝ) (hn : 0 < n) :
    (4 * n + 2 - 2) ^ 2 - 4 * n * (4 * n + 2 - 1) = (-4) * n := by
  ring

/-- For k = 4n + 3 the interior pads outnumber the places on the cut by exactly one. -/
theorem excess_at_size_four_n_plus_three (n : ℝ) (hn : 0 < n) :
    (4 * n + 3 - 2) ^ 2 - 4 * n * (4 * n + 3 - 1) = 1 := by
  ring

/-- For k = 4n + 2 the number 4(k − 1) of gaps on the cut equals 16n + 4. -/
theorem gap_count_at_size_four_n_plus_two (n : ℝ) (hn : 0 < n) :
    4 * (4 * n + 2 - 1) = 16 * n + 4 := by
  ring

/-- For k = 4n + 2 the number of gaps on the cut minus the number of spare places, 4n(k − 1) − (k − 2)², equals 12n + 4. -/
theorem gaps_minus_spare_places_at_size_four_n_plus_two (n : ℝ) (hn : 0 < n) :
    4 * (4 * n + 2 - 1) + (4 * n + 2 - 2) ^ 2 - 4 * n * (4 * n + 2 - 1) = 12 * n + 4 := by
  ring

end CutBoundForSingleLayerEscape
